import Mathlib

/-!
# Alternating gas and surface solvers for trichlorosilane on a silicon wafer

Trichlorosilane diffuses through a steady, isothermal gas film without reacting there and is consumed at a silicon wafer. A gas solver and a surface solver alternate, exchanging surface concentration and flux, the latter counted positive toward the wafer. The concentration at the outer film edge is fixed at cb, and s0 is the concentration at the wafer. The film has thickness d, diffusivity D and mass-transfer coefficient h = D/d; z is the distance from the wafer. The surface consumes the flux k·s0, with first-order rate constant k, or, if it saturates, k·s0/(1 + Kad·s0), with saturation constant Kad. An error is a deviation from the solution of the coupled problem. For an error varying along the wafer as a cosine with wavenumber q, the concentration amplitude in the film is proportional to sinh(q(d − z)).
-/

open Real

namespace AlternatingGasAndSurfaceSolversFor

/-- When the gas solver receives the surface concentration and returns the flux, one pass gives the new surface concentration h(cb − s0)/k. Its derivative with respect to the old concentration s0 is −1/(k/h). -/
theorem deriv_reversed_exchange_pass (k h cb s0 : ℝ) (hk : 0 < k) (hh : 0 < h) (hcb : 0 < cb) (hs0 : 0 < s0) :
    deriv (fun s0 ↦ h * (cb - s0) / k) s0 = (-1) / (k / h) := by
  have hder : HasDerivAt (fun s0 ↦ h * (cb - s0) / k) _ s0 :=
    (((hasDerivAt_id' _).const_sub cb).const_mul h).div_const k
  rw [hder.deriv]
  field_simp

/-- For the film profile sinh(q(d − z)), the ratio of the concentration error at the wafer to the error of the flux toward the wafer is −tanh(qd)/(Dq). -/
theorem surface_concentration_to_flux_error_ratio (D d q : ℝ) (hD : 0 < D) (hd : 0 < d) (hq : 0 < q)
    (hne : D * deriv (fun z ↦ sinh (q * (d - z))) 0 ≠ 0) :
    sinh (q * d) / (D * deriv (fun z ↦ sinh (q * (d - z))) 0) = (-tanh (q * d)) / (D * q) := by
  have hder : HasDerivAt (fun z ↦ sinh (q * (d - z))) _ 0 :=
    (((hasDerivAt_id' _).const_sub d).const_mul q).sinh
  rw [hder.deriv]
  simp only [Real.sinh_eq, Real.cosh_eq, Real.tanh_eq_sinh_div_cosh]
  field_simp
  ring

/-- The derivative of the saturating consumption rate k·s0/(1 + Kad·s0) with respect to the surface concentration s0 is k/(1 + Kad·s0)². -/
theorem deriv_saturating_surface_rate (k s0 Kad : ℝ) (hk : 0 < k) (hs0 : 0 < s0) (hKad : 0 < Kad) :
    deriv (fun s0 ↦ k * s0 / (1 + Kad * s0)) s0 = k / (1 + Kad * s0) ^ 2 := by
  have hder : HasDerivAt (fun s0 ↦ k * s0 / (1 + Kad * s0)) _ s0 :=
    ((hasDerivAt_id' _).const_mul k).fun_div (((hasDerivAt_id' _).const_mul Kad).const_add 1) (by positivity)
  rw [hder.deriv]
  ring

end AlternatingGasAndSurfaceSolversFor
